import Mathlib

/-!
# Hall factor of ellipsoidal conduction valleys in a cubic crystal

Electrons (density n) equally populate equivalent ellipsoidal valleys of a cubic crystal, with isotropic relaxation time τ and magnetic field Bs along z; e=ħ=1. Ks is the longitudinal-to-transverse mass ratio m_l/m_t, qk = 1−1/Ks, and Fs is the mass factor in the weak-field Hall factor Fs·⟨τ²⟩/⟨τ⟩².

In one valley, wx, wy, wz (diagonal) and wxy are inverse-mass tensor elements, (kx, ky, kz) is the wavevector, en the energy, te = tau·(1+en) an example of τ, and (ux, uy) an energy shell's drift velocity in electric field Ex. Dl = wx·wy−wxy², om is the cyclotron frequency, t is time, and Cxx, Cyx are the collision-free velocity correlations of vx(t)vx(0), vy(t)vx(0) on a shell, divided by 2·en/3.

For three cube-axis valleys (one along z) and constant τ: b = Bs·τ/m_t; Pb and b·Qb are the conductivities σxx and σyx in units nτ/(3m_t); rb is −n times the Hall coefficient.
-/

open Real

namespace HallFactorOfEllipsoidalConductionValleys

/-- For a valley with principal axes along x, y, z, the drift velocity ux = −te·wx·Ex/(1 + te²·wx·wy·Bs²), uy = te·wy·Bs·ux satisfies the x component of the steady force balance, ux/(wx·te) = −(Ex + uy·Bs). -/
theorem drift_velocity_satisfies_force_balance_x (tau wx wy wz Bs Ex kx ky kz en te ux uy : ℝ) (htau : 0 < tau) (hwx : 0 < wx)
    (hwy : 0 < wy) (hwz : 0 < wz) (hBs : 0 < Bs) (hEx : 0 < Ex)
    (hne : 1 + te ^ 2 * wx * wy * Bs ^ 2 ≠ 0) (hne1 : wx * te ≠ 0)
    (een : en = (wx * kx ^ 2 + wy * ky ^ 2 + wz * kz ^ 2) / 2) (ete : te = tau * (1 + en))
    (eux : ux = (-te) * wx * Ex / (1 + te ^ 2 * wx * wy * Bs ^ 2))
    (euy : uy = te * wy * Bs * ux) :
    ux / (wx * te) = -(Ex + uy * Bs) := by
  subst euy eux ete een
  field_simp
  ring

/-- The mean pairwise product of the principal inverse masses, (1 + 2/Ks)/3, divided by the square of their mean, (2 + 1/Ks)/3, equals Fs = 3Ks(Ks + 2)/(2Ks + 1)². Inverse masses are in units of 1/m_t. -/
theorem mass_factor_from_valley_means (Ks Fs : ℝ) (hKs : 0 < Ks) (eFs : Fs = 3 * Ks * (Ks + 2) / (2 * Ks + 1) ^ 2) :
    (1 + 2 / Ks) / 3 / ((2 + 1 / Ks) / 3) ^ 2 = Fs := by
  subst eFs
  field_simp

/-- For a tilted valley with wxy > 0, the correlation Cxx = wx·cos(om·t), with om = Bs·√Dl ≠ 0, obeys the x equation of cyclotron motion, dCxx/dt = Bs·(wxy·Cxx − wx·Cyx). -/
theorem xx_correlation_obeys_cyclotron_equation (t wx wy Bs wxy Dl om Cxx Cyx : ℝ) (ht : 0 < t) (hwx : 0 < wx) (hwy : 0 < wy)
    (hBs : 0 < Bs) (hwxy : 0 < wxy) (hne : om ≠ 0) (eDl : Dl = wx * wy - wxy ^ 2)
    (eom : om = Bs * √Dl) (eCxx : Cxx = wx * cos (om * t))
    (eCyx : Cyx = wxy * cos (om * t) + Bs * Dl * sin (om * t) / om) :
    deriv (fun t ↦ wx * cos (Bs * √(wx * wy - wxy ^ 2) * t)) t = Bs * (wxy * Cxx - wx * Cyx) := by
  subst eCyx eCxx eom eDl
  have hder : HasDerivAt (fun t ↦ wx * cos (Bs * √(wx * wy - wxy ^ 2) * t)) _ t :=
    ((hasDerivAt_id' _).const_mul (Bs * √(wx * wy - wxy ^ 2))).cos.const_mul wx
  rw [hder.deriv]
  grind

/-- For a tilted valley with wxy > 0, the correlation Cyx = wxy·cos(om·t) + Bs·Dl·sin(om·t)/om, with om = Bs·√Dl ≠ 0, obeys the y equation of cyclotron motion, dCyx/dt = Bs·(wy·Cxx − wxy·Cyx). -/
theorem yx_correlation_obeys_cyclotron_equation (t wx wy Bs wxy Dl om Cxx Cyx : ℝ) (ht : 0 < t) (hwx : 0 < wx) (hwy : 0 < wy)
    (hBs : 0 < Bs) (hwxy : 0 < wxy) (hne : om ≠ 0) (hne1 : Bs * √(wx * wy - wxy ^ 2) ≠ 0)
    (eDl : Dl = wx * wy - wxy ^ 2) (eom : om = Bs * √Dl) (eCxx : Cxx = wx * cos (om * t))
    (eCyx : Cyx = wxy * cos (om * t) + Bs * Dl * sin (om * t) / om) :
    deriv (fun t ↦ wxy * cos (Bs * √(wx * wy - wxy ^ 2) * t) + Bs * (wx * wy - wxy ^ 2) * sin (Bs * √(wx * wy - wxy ^ 2) * t) / (Bs * √(wx * wy - wxy ^ 2))) t = Bs * (wy * Cxx - wxy * Cyx) := by
  subst eCyx eCxx eom eDl
  have hder : HasDerivAt (fun t ↦ wxy * cos (Bs * √(wx * wy - wxy ^ 2) * t) + Bs * (wx * wy - wxy ^ 2) * sin (Bs * √(wx * wy - wxy ^ 2) * t) / (Bs * √(wx * wy - wxy ^ 2))) _ t :=
    (((hasDerivAt_id' _).const_mul (Bs * √(wx * wy - wxy ^ 2))).cos.const_mul wxy).fun_add ((((hasDerivAt_id' _).const_mul (Bs * √(wx * wy - wxy ^ 2))).sin.const_mul (Bs * (wx * wy - wxy ^ 2))).div_const (Bs * √(wx * wy - wxy ^ 2)))
  rw [hder.deriv]
  grind

/-- The anisotropy factor 1 − 2qk/3 of the weak-field Hall conductivity, divided by the square of the factor 1 − qk/3 of the zero-field conductivity, equals Fs = 3Ks(Ks + 2)/(2Ks + 1)². -/
theorem mass_factor_from_direction_cosine_averages (Ks Fs qk : ℝ) (hKs : 0 < Ks) (hne : (1 - qk / 3) ^ 2 ≠ 0)
    (eFs : Fs = 3 * Ks * (Ks + 2) / (2 * Ks + 1) ^ 2) (eqk : qk = 1 - 1 / Ks) :
    (1 - 2 * qk / 3) / (1 - qk / 3) ^ 2 = Fs := by
  subst eqk eFs
  grind

/-- The mass factor Fs equals 1 minus the square of (Ks − 1)/(2Ks + 1). -/
theorem mass_factor_eq_one_sub_square (Ks Fs : ℝ) (hKs : 0 < Ks) (eFs : Fs = 3 * Ks * (Ks + 2) / (2 * Ks + 1) ^ 2) :
    Fs = 1 - ((Ks - 1) / (2 * Ks + 1)) ^ 2 := by
  subst eFs
  field_simp
  ring

/-- The mass factor Fs equals 3/4 plus 3(4Ks − 1)/(4(2Ks + 1)²). -/
theorem mass_factor_eq_three_quarters_add_remainder (Ks Fs : ℝ) (hKs : 0 < Ks) (eFs : Fs = 3 * Ks * (Ks + 2) / (2 * Ks + 1) ^ 2) :
    Fs = 3 / 4 + 3 * (4 * Ks - 1) / (4 * (2 * Ks + 1) ^ 2) := by
  subst eFs
  field_simp
  ring

/-- For three valleys along the cube axes, the covariance of the inverse masses along x and y (mean product minus product of means) equals −(1 − 1/Ks)²/9 in units of 1/m_t². -/
theorem inverse_mass_covariance_of_three_valleys (Ks : ℝ) (hKs : 0 < Ks) :
    (2 / Ks + 1) / 3 - ((2 + 1 / Ks) / 3) ^ 2 = (-(1 - 1 / Ks) ^ 2) / 9 := by
  ring

/-- With the three-valley expressions Pb = 1/(1 + b²) + (Ks + 1)/(Ks + b²) and Qb = 1/(1 + b²) + 2/(Ks + b²), the reduced Hall coefficient 3Qb/(Pb² + b²Qb²) equals rb = 1 − (Ks − 1)²(1 + b²)/((2Ks + 1)² + (Ks² + 10Ks + 7)b² + 9b⁴). -/
theorem finite_field_hall_coefficient_closed_form (Ks b Pb Qb rb : ℝ) (hKs : 0 < Ks) (hb : 0 < b)
    (ePb : Pb = 1 / (1 + b ^ 2) + (Ks + 1) / (Ks + b ^ 2))
    (eQb : Qb = 1 / (1 + b ^ 2) + 2 / (Ks + b ^ 2))
    (erb : rb = 1 - (Ks - 1) ^ 2 * (1 + b ^ 2) / ((2 * Ks + 1) ^ 2 + (Ks ^ 2 + 10 * Ks + 7) * b ^ 2 + 9 * b ^ 4)) :
    3 * Qb / (Pb ^ 2 + b ^ 2 * Qb ^ 2) = rb := by
  subst erb eQb ePb
  field_simp
  ring

end HallFactorOfEllipsoidalConductionValleys
